import Mathlib

/-!
# Demagnetising factors of a uniformly magnetised disc: two algebraic steps

A circular disc with a sharp boundary has radius rr and thickness tt. Its magnetisation M is uniform, of magnitude Ms, and the demagnetising field obeys magnetostatics. The volume-averaged demagnetising factors are Nx = Ny in the plane and Nz = 1 − 2Nx along the axis. With the ratio of thickness to diameter τ = tt/(2·rr), the thin-disc approximation (τ ≪ 1) to Nx is (τ/π)[ln(4/τ) − 1/2]; log denotes the natural logarithm.

The symbol a is the in-plane factor Nx, and mz = Mz/Ms is the axial component of the magnetisation divided by its magnitude. The magnetostatic self-energy per unit volume, in units of μ₀Ms²/2, is the sum of the factors weighted by the squared direction cosines of M. These expressions for Nx and the energy are taken as given; the theorems rearrange them.
-/

open Real

namespace DemagnetisingFactorsOfAUniformlyMagnetised

/-- With τ = tt/(2·rr) for positive radius and thickness, the thin-disc expression (τ/π)[ln(4/τ) − 1/2] for the in-plane demagnetising factor equals (tt/(2π·rr))[ln(8·rr/tt) − 1/2]. -/
theorem thin_disc_in_plane_factor_in_radius_and_thickness (rr tt : ℝ) (hrr : 0 < rr) (htt : 0 < tt) :
    tt / (2 * rr) / π * (log (4 / (tt / (2 * rr))) - 1 / 2) = tt / (2 * π * rr) * (log (8 * rr / tt) - 1 / 2) := by
  field_simp
  ring

/-- For a positive in-plane factor a and axial factor 1 − 2a, the reduced self-energy density a(1 − mz²) + (1 − 2a)mz² equals the direction-independent term a plus the shape anisotropy term (1 − 3a)mz². -/
theorem self_energy_splits_into_constant_and_anisotropy_term (a mz : ℝ) (ha : 0 < a) :
    a * (1 - mz ^ 2) + (1 - 2 * a) * mz ^ 2 = a + (1 - 3 * a) * mz ^ 2 := by
  ring

end DemagnetisingFactorsOfAUniformlyMagnetised
